import Mathlib

/-!
# Weibull statistics of gate oxide breakdown: the undamaged line and the survivors of screening

A gate oxide is modelled as N columns of n cells. Each cell independently holds a defect with probability p = p₀ + (t/tau)^al ≪ 1, where p₀ is the occupancy before stress, t the stress time, tau the time scale of defect generation and al its exponent. A device is broken once any column is full. The failed fraction is F = 1 − exp(−H), with cumulative hazard H ≈ N·pⁿ. The Weibull plot shows log H against log t (natural logarithms). An undamaged oxide has p₀ = 0, so H ≈ N·(t/tau)^(al·n). For p₀ > 0, some devices are broken at t = 0; screening is assumed to remove exactly these and to create no defects. The symbol hh is the time-zero hazard H₀, and y = H − H₀ is the hazard added by the stress.
-/

open Real

namespace WeibullStatisticsOfGateOxideBreakdown

/-- The Weibull ordinate of the undamaged oxide, log N + al·n·(log t − log tau), equals al·n·(log t − log η). This is a straight line in log t of slope al·n, with the characteristic life η given by log η = log tau − log N/(al·n). -/
theorem undamaged_weibull_line_in_characteristic_life_form (t tau al n N : ℝ) (ht : 0 < t) (htau : 0 < tau) (hal : 0 < al) (hn : 0 < n) (hN : 0 < N) :
    log N + al * n * (log t - log tau) = al * n * (log t - (log tau - log N / (al * n))) := by
  field_simp
  ring

/-- With failed fractions F₀ = 1 − exp(−hh) at time zero and F = 1 − exp(−hh − y) after stress, the failed fraction among the survivors of screening, (F − F₀)/(1 − F₀), equals 1 − exp(−y). -/
theorem survivor_failed_fraction_from_added_hazard (hh y : ℝ) (hhh : 0 < hh) (hy : 0 < y) :
    (1 - exp ((-hh) - y) - (1 - exp (-hh))) / exp (-hh) = 1 - exp (-y) := by
  simp only [Real.exp_add, Real.exp_sub, Real.exp_neg]
  field_simp
  ring

end WeibullStatisticsOfGateOxideBreakdown
